import Mathlib

/-!
# A moving mode I crack in an orthotropic crystal: steps in the half-space response

A mode I crack runs at speed v along a mirror plane of a linearly elastic orthotropic crystal of density ρ, in plane strain. Its energy release rate follows from the half-space's response to a moving cosine pressure of wavenumber k. Coordinate x moves with the tip; y is depth. A11, A22, A12, A66 are the stiffnesses (axis 1 along x, 2 along y); X = ρv², aa = A11 − X, mm = A12 + A66, nn = A12·mm − A22·aa. Partial waves have displacements u₁ = Ua·exp(−kqy)·sin kx, u₂ = Wa·exp(−kqy)·cos kx; t22, t12 are their stresses σ₂₂, σ₁₂. qa, qb are two values of the dimensionless decay factor q. For a cubic crystal, Bs = (c₁₁ + c₁₂)/2, ms = (c₁₁ − c₁₂)/2, mt = c₄₄. Stiffnesses, amplitudes Ua, Wa and decay factors are taken real and positive.
-/

open Real

namespace AMovingModeICrackIn

/-- For a partial wave, Hooke's law t22 = A12·∂u₁/∂x + A22·∂u₂/∂y gives the normal stress k·(A12·Ua − A22·q·Wa)·exp(−kqy)·cos kx. -/
theorem partial_wave_normal_stress (A22 A12 q k x y Ua Wa t22 : ℝ) (hA22 : 0 < A22) (hA12 : 0 < A12) (hq : 0 < q)
    (hk : 0 < k) (hx : 0 < x) (hy : 0 < y) (hUa : 0 < Ua) (hWa : 0 < Wa)
    (et22 : t22 = A12 * deriv (fun x ↦ Ua * exp ((-k) * q * y) * sin (k * x)) x + A22 * deriv (fun y ↦ Wa * exp ((-k) * q * y) * cos (k * x)) y) :
    t22 = k * (A12 * Ua - A22 * q * Wa) * exp ((-k) * q * y) * cos (k * x) := by
  subst et22
  have hder1 : HasDerivAt (fun x ↦ Ua * exp ((-k) * q * y) * sin (k * x)) _ x :=
    ((hasDerivAt_id' _).const_mul k).sin.const_mul (Ua * exp ((-k) * q * y))
  have hder2 : HasDerivAt (fun y ↦ Wa * exp ((-k) * q * y) * cos (k * x)) _ y :=
    (((hasDerivAt_id' _).const_mul ((-k) * q)).exp.const_mul Wa).mul_const (cos (k * x))
  rw [hder1.deriv, hder2.deriv]
  ring

/-- For a partial wave, Hooke's law t12 = A66·(∂u₁/∂y + ∂u₂/∂x) gives the shear stress −k·A66·(q·Ua + Wa)·exp(−kqy)·sin kx. -/
theorem partial_wave_shear_stress (A66 q k x y Ua Wa t12 : ℝ) (hA66 : 0 < A66) (hq : 0 < q) (hk : 0 < k) (hx : 0 < x)
    (hy : 0 < y) (hUa : 0 < Ua) (hWa : 0 < Wa)
    (et12 : t12 = A66 * (deriv (fun y ↦ Ua * exp ((-k) * q * y) * sin (k * x)) y + deriv (fun x ↦ Wa * exp ((-k) * q * y) * cos (k * x)) x)) :
    t12 = (-k) * A66 * (q * Ua + Wa) * exp ((-k) * q * y) * sin (k * x) := by
  subst et12
  have hder1 : HasDerivAt (fun y ↦ Ua * exp ((-k) * q * y) * sin (k * x)) _ y :=
    (((hasDerivAt_id' _).const_mul ((-k) * q)).exp.const_mul Ua).mul_const (sin (k * x))
  have hder2 : HasDerivAt (fun x ↦ Wa * exp ((-k) * q * y) * cos (k * x)) _ x :=
    ((hasDerivAt_id' _).const_mul k).cos.const_mul (Wa * exp ((-k) * q * y))
  rw [hder1.deriv, hder2.deriv]
  ring

/-- With the amplitudes Ua = mm·q and Wa = aa − A66·q², the factor q·Ua + Wa in the shear stress equals aa + A12·q². -/
theorem shear_stress_amplitude_factor (A11 A12 A66 X q aa mm : ℝ) (hA11 : 0 < A11) (hA12 : 0 < A12) (hA66 : 0 < A66)
    (hX : 0 < X) (hq : 0 < q) (eaa : aa = A11 - X) (emm : mm = A12 + A66) :
    q * (mm * q) + (aa - A66 * q ^ 2) = aa + A12 * q ^ 2 := by
  subst emm eaa
  ring

/-- With the amplitudes Ua = mm·q and Wa = aa − A66·q², the factor A12·Ua − A22·q·Wa in the normal stress equals q·(nn + A22·A66·q²). -/
theorem normal_stress_amplitude_factor (A11 A22 A12 A66 X q aa mm nn : ℝ) (hA11 : 0 < A11) (hA22 : 0 < A22) (hA12 : 0 < A12)
    (hA66 : 0 < A66) (hX : 0 < X) (hq : 0 < q) (eaa : aa = A11 - X) (emm : mm = A12 + A66)
    (enn : nn = A12 * mm - A22 * aa) :
    A12 * mm * q - A22 * q * (aa - A66 * q ^ 2) = q * (nn + A22 * A66 * q ^ 2) := by
  subst enn emm eaa
  ring

/-- Two partial waves with Wa = aa − A66·q² at q = qa and q = qb are added with the weights aa + A12·qb² and −(aa + A12·qa²), which cancel the surface shear. The amplitude of their normal surface displacement is −(qa − qb)·mm·aa·(qa + qb). -/
theorem shear_free_superposition_surface_displacement (A11 A12 A66 X qa qb aa mm : ℝ) (hA11 : 0 < A11) (hA12 : 0 < A12) (hA66 : 0 < A66)
    (hX : 0 < X) (hqa : 0 < qa) (hqb : 0 < qb) (eaa : aa = A11 - X) (emm : mm = A12 + A66) :
    (aa - A66 * qa ^ 2) * (aa + A12 * qb ^ 2) - (aa - A66 * qb ^ 2) * (aa + A12 * qa ^ 2) = (-(qa - qb)) * mm * aa * (qa + qb) := by
  subst emm eaa
  ring

/-- For the partial waves qa and qb with the weights aa + A12·qb² and −(aa + A12·qa²), the amplitude of the normal surface stress divided by k is (qa − qb)·{nn·(aa − A12·P) + A22·A66·[aa·(S² − P) + A12·P²]}, where S = qa + qb and P = qa·qb. -/
theorem shear_free_superposition_surface_normal_stress (A11 A22 A12 A66 X qa qb aa mm nn : ℝ) (hA11 : 0 < A11) (hA22 : 0 < A22) (hA12 : 0 < A12)
    (hA66 : 0 < A66) (hX : 0 < X) (hqa : 0 < qa) (hqb : 0 < qb) (eaa : aa = A11 - X)
    (emm : mm = A12 + A66) (enn : nn = A12 * mm - A22 * aa) :
    qa * (nn + A22 * A66 * qa ^ 2) * (aa + A12 * qb ^ 2) - qb * (nn + A22 * A66 * qb ^ 2) * (aa + A12 * qa ^ 2) = (qa - qb) * (nn * (aa - A12 * qa * qb) + A22 * A66 * (aa * ((qa + qb) ^ 2 - qa * qb) + A12 * (qa * qb) ^ 2)) := by
  subst enn emm eaa
  ring

/-- For the expression P(X) = √[(A11 − X)(A66 − X)/(A22·A66)] for the product of the two decay factors, (dP/dX)/P at X = 0 equals −(1/A11 + 1/A66)/2. -/
theorem decay_factor_product_log_derivative_at_rest (A11 A22 A66 : ℝ) (hA11 : 0 < A11) (hA22 : 0 < A22) (hA66 : 0 < A66)
    (hne : √((A11 - 0) * (A66 - 0) / (A22 * A66)) ≠ 0) :
    deriv (fun X ↦ √((A11 - X) * (A66 - X) / (A22 * A66))) 0 / √((A11 - 0) * (A66 - 0) / (A22 * A66)) = (-(1 / A11 + 1 / A66)) / 2 := by
  have hder : HasDerivAt (fun X ↦ √((A11 - X) * (A66 - X) / (A22 * A66))) _ 0 :=
    ((((hasDerivAt_id' _).const_sub A11).fun_mul ((hasDerivAt_id' _).const_sub A66)).div_const (A22 * A66)).sqrt (by positivity)
  rw [hder.deriv]
  grind

/-- For a (110) crack with a [001] front in a cubic crystal, the plane compliances b₁₁, b₂₂, b₁₂, b₆₆ are those of A11 = A22 = Bs + mt, A12 = Bs − mt and A66 = ms. The static expression 2√(b₂₂/b₁₁) + (2b₁₂ + b₆₆)/b₁₁ for the squared sum of the decay factors then equals 4·mt·(Bs + ms)/[ms·(Bs + mt)]. -/
theorem static_decay_factor_sum_squared_for_cubic_110_crack (Bs ms mt : ℝ) (hBs : 0 < Bs) (hms : 0 < ms) (hmt : 0 < mt)
    (hne : (Bs + mt) / ((Bs + mt) * (Bs + mt) - (Bs - mt) ^ 2) ≠ 0)
    (hne1 : (Bs + mt) * (Bs + mt) - (Bs - mt) ^ 2 ≠ 0) :
    2 * √((Bs + mt) / ((Bs + mt) * (Bs + mt) - (Bs - mt) ^ 2) / ((Bs + mt) / ((Bs + mt) * (Bs + mt) - (Bs - mt) ^ 2))) + (2 * ((-(Bs - mt)) / ((Bs + mt) * (Bs + mt) - (Bs - mt) ^ 2)) + 1 / ms) / ((Bs + mt) / ((Bs + mt) * (Bs + mt) - (Bs - mt) ^ 2)) = 4 * mt * (Bs + ms) / (ms * (Bs + mt)) := by
  grind

end AMovingModeICrackIn
